import Mathlib

/-!
# Fourth-order gradient terms of exchange in exponential density tails

An electron density n decays exponentially with exponent 2k, where k > 0. Outside a flat surface, at distance z > 0, it is ns = nn·exp(−2kz), with nn > 0 the density at the surface. In a spherical tail it is proportional to exp(−2kr), with r > 0 the radius, and y = 1/(kr).

The gradient expansion multiplies the local exchange energy density by a series whose fourth-order part is taken to be (146/2025)q² − (73/405)pq + d·p². Here p = |∇n|²/(4kF²n²) is the reduced gradient, q = ∇²n/(4kF²n) the reduced Laplacian, kF the local Fermi wavenumber, and d the unspecified coefficient of p². Partial integration changes the fourth-order integrand by the divergence of a flux with three derivatives, such as (n′/n)³ in the flat tail, with n′ = dn/dz. For the spherical tail, q = p(1 − y) is taken as given.
-/

open Real

namespace FourthOrderGradientTermsOfExchange

/-- For the flat exponential tail, the cube of the density's derivative with respect to z, divided by the cube of the density, equals −8k³, independent of z and nn. -/
theorem cubed_log_derivative_constant_in_flat_tail (k z nn ns : ℝ) (hk : 0 < k) (hz : 0 < z) (hnn : 0 < nn)
    (ens : ns = nn * exp ((-2) * k * z)) :
    (deriv (fun z ↦ nn * exp ((-2) * k * z)) z) ^ 3 / ns ^ 3 = (-8) * k ^ 3 := by
  subst ens
  have hder : HasDerivAt (fun z ↦ nn * exp ((-2) * k * z)) _ z :=
    ((hasDerivAt_id' _).const_mul ((-2) * k)).exp.const_mul nn
  rw [hder.deriv]
  field_simp
  ring

/-- The fourth-order part of the exchange series divided by p², written with q/p = 1 − y for the spherical tail, expands to d − 73/675 + (73/2025)y + (146/2025)y². -/
theorem spherical_fourth_order_exchange_coefficient_in_powers_of_y (k r d y : ℝ) (hk : 0 < k) (hr : 0 < r) (ey : y = 1 / (k * r)) :
    146 / 2025 * (1 - y) ^ 2 - 73 / 405 * (1 - y) + d = d - 73 / 675 + 73 / 2025 * y + 146 / 2025 * y ^ 2 := by
  subst ey
  ring

end FourthOrderGradientTermsOfExchange
